import Mathlib

/-!
# Acoustic-phonon energy loss and thermal ionisation of donors in cold silicon

A model of silicon has frozen-out donors that capture and emit electrons by exchanging phonons with the lattice.

A conduction electron has wave number kk and isotropic effective mass mm in a parabolic valley; hb is ħ, dp the deformation potential and rh the crystal's mass density. Neglecting the phonon energy in energy conservation, the golden rule gives the power lost by spontaneous emission of longitudinal acoustic phonons as dp²·mm·kk³/(π·hb·rh). This expression is taken as given.

In a depleted region, emitted electrons are swept away from time t = 0, so none are recaptured, and there is no hopping between donors. With donor density nd, compensating acceptor density na and constant mean ionisation time ta, the ionised-donor density N⁺ starts at na and obeys the rate equation dN⁺/dt = (nd − N⁺)/ta. All quantities are positive.
-/

open Real

namespace AcousticPhononEnergyLossAndThermal

/-- The power dp²·mm·kk³/(π·hb·rh) lost to acoustic phonons equals the electron's kinetic energy hb²·kk²/(2·mm) times its speed hb·kk/mm, divided by the energy-loss length π·hb⁴·rh/(2·mm³·dp²). -/
theorem phonon_loss_power_eq_energy_mul_speed_div_loss_length (kk hb mm dp rh : ℝ) (hkk : 0 < kk) (hhb : 0 < hb) (hmm : 0 < mm) (hdp : 0 < dp)
    (hrh : 0 < rh) :
    dp ^ 2 * mm * kk ^ 3 / (π * hb * rh) = hb ^ 2 * kk ^ 2 / (2 * mm) * (hb * kk / mm) / (π * hb ^ 4 * rh / (2 * mm ^ 3 * dp ^ 2)) := by
  field_simp

/-- For t > 0, the ionised-donor density N⁺(t) = na + (nd − na)(1 − exp(−t/ta)) satisfies the rate equation without capture, dN⁺/dt = (nd − N⁺)/ta. -/
theorem ionised_donor_density_solves_emission_rate_equation (t ta nd na : ℝ) (ht : 0 < t) (hta : 0 < ta) (hnd : 0 < nd) (hna : 0 < na) :
    deriv (fun t ↦ na + (nd - na) * (1 - exp ((-t) / ta))) t = (nd - (na + (nd - na) * (1 - exp ((-t) / ta)))) / ta := by
  have hder : HasDerivAt (fun t ↦ na + (nd - na) * (1 - exp ((-t) / ta))) _ t :=
    ((((hasDerivAt_id' _).fun_neg.div_const ta).exp.const_sub 1).const_mul (nd - na)).const_add na
  rw [hder.deriv]
  ring

end AcousticPhononEnergyLossAndThermal
